import Mathlib

/-!
# Diffusion from a polysilicon film of finite thickness into silicon

A polysilicon film (−Lv < x < 0), uniformly doped to concentration Cv, lies on an initially dopant-free, semi-infinite silicon wafer (x > 0). Fick's law holds with constant diffusivities Da in the film and Db in the wafer. The film's outer face is sealed. At the interface the flux is continuous and the film-side concentration is mv times the wafer-side one.

Let sv be the Laplace variable conjugate to time, q = √(sv/Da) and rv = √(Db/Da). The transformed wafer-side interface concentration is B = Cv/(sv·(mv + rv·coth(q·Lv))), and the transformed film concentration is U(x) = Cv/sv − rv·B·cosh(q·(x + Lv))/sinh(q·Lv).

With Ev = exp(−2q·Lv) and ρ = (mv − rv)/(mv + rv), B equals its infinite-thickness value times the factor (1 − Ev)/(1 − ρ·Ev).
-/

open Real

namespace DiffusionFromAPolysiliconFilmOf

/-- The Laplace-transformed film concentration U has zero derivative with respect to x at the outer face x = −Lv, which is the condition for a sealed face. -/
theorem transformed_film_profile_has_zero_slope_at_outer_face (Da Db Lv sv mv Cv : ℝ) (hDa : 0 < Da) (hDb : 0 < Db) (hLv : 0 < Lv) (hsv : 0 < sv)
    (hmv : 0 < mv) (hCv : 0 < Cv) :
    deriv (fun x ↦ Cv / sv - √(Db / Da) * (Cv / (sv * (mv + √(Db / Da) * cosh (√(sv / Da) * Lv) / sinh (√(sv / Da) * Lv)))) * cosh (√(sv / Da) * (x + Lv)) / sinh (√(sv / Da) * Lv)) (-Lv) = 0 := by
  have hder : HasDerivAt (fun x ↦ Cv / sv - √(Db / Da) * (Cv / (sv * (mv + √(Db / Da) * cosh (√(sv / Da) * Lv) / sinh (√(sv / Da) * Lv)))) * cosh (√(sv / Da) * (x + Lv)) / sinh (√(sv / Da) * Lv)) _ (-Lv) :=
    (((((hasDerivAt_id' _).add_const Lv).const_mul (√(sv / Da))).cosh.const_mul (√(Db / Da) * (Cv / (sv * (mv + √(Db / Da) * cosh (√(sv / Da) * Lv) / sinh (√(sv / Da) * Lv)))))).div_const (sinh (√(sv / Da) * Lv))).const_sub (Cv / sv)
  rw [hder.deriv]
  norm_num

/-- The finite-thickness factor (1 − Ev)/(1 − ρ·Ev), with ρ = (mv − rv)/(mv + rv), has derivative −2·rv/(mv + rv) with respect to Ev at Ev = 0, the value for an infinitely thick film. -/
theorem first_order_coefficient_of_finite_thickness_factor (mv rv : ℝ) (hmv : 0 < mv) (hrv : 0 < rv) (hne : 1 - (mv - rv) / (mv + rv) * 0 ≠ 0) :
    deriv (fun Ev ↦ (1 - Ev) / (1 - (mv - rv) / (mv + rv) * Ev)) 0 = (-2) * rv / (mv + rv) := by
  have hder : HasDerivAt (fun Ev ↦ (1 - Ev) / (1 - (mv - rv) / (mv + rv) * Ev)) _ 0 :=
    ((hasDerivAt_id' _).const_sub 1).fun_div (((hasDerivAt_id' _).const_mul ((mv - rv) / (mv + rv))).const_sub 1) (by positivity)
  rw [hder.deriv]
  grind

end DiffusionFromAPolysiliconFilmOf
